import Mathlib

/-!
# Edge ripple of a matrix sheath over a corrugated conductor

A plasma sheath without electrons holds singly charged ions of uniform density n above a conductor at a fixed negative potential. The plasma beyond the sharp sheath edge is neutral and field-free, at potential 0, and the edge carries no charge layer. The conductor surface is z = hh·cos(kk·x), a small ripple of amplitude hh and wavenumber kk; x runs across the ripple and z points into the plasma. ss is the thickness that the sheath has over a flat surface at the same voltage and ion density, and aa = e·n/ε₀, with the elementary charge e. The potential of this flat sheath is −aa·(ss − z)²/2. AA is the amplitude of the edge ripple at first order, where the edge is z = ss + AA·cos(kk·x).
-/

open Real

namespace EdgeRippleOfAMatrixSheath

/-- At z = 0, the first-order change of the potential, −aa·ss·hh·cos(kk·x)·sinh(kk·(ss − z))/sinh(kk·ss), equals minus the z-derivative of the flat-sheath potential times the surface height hh·cos(kk·x). -/
theorem first_order_potential_satisfies_linearized_surface_condition (x kk ss aa hh : ℝ) (hkk : 0 < kk) (hss : 0 < ss) (haa : 0 < aa) (hhh : 0 < hh) :
    (-aa) * ss * hh * cos (kk * x) * sinh (kk * (ss - 0)) / sinh (kk * ss) = (-deriv (fun z ↦ (-aa) * (ss - z) ^ 2 / 2) 0) * hh * cos (kk * x) := by
  have hder : HasDerivAt (fun z ↦ (-aa) * (ss - z) ^ 2 / 2) _ 0 :=
    ((((hasDerivAt_id' _).const_sub ss).fun_pow 2).const_mul (-aa)).div_const 2
  rw [hder.deriv]
  field_simp
  ring

/-- Take the second-order potential correction that is zero at z = 0 and −aa·(AA·cos(kk·x))²/2 at z = ss. Its z-derivative at z = ss, divided by aa, is the edge displacement due to this correction: a uniform shift −AA²/(4·ss) plus a ripple of wavenumber 2·kk. -/
theorem edge_displacement_from_second_order_edge_error (x kk ss aa AA : ℝ) (hkk : 0 < kk) (hss : 0 < ss) (haa : 0 < aa) (hAA : 0 < AA) :
    deriv (fun z ↦ (-(aa * AA ^ 2 / 4)) * (z / ss + cos (2 * kk * x) * sinh (2 * kk * z) / sinh (2 * kk * ss))) ss / aa = (-AA ^ 2) / (4 * ss) - kk * AA ^ 2 * cos (2 * kk * x) / (2 * tanh (2 * kk * ss)) := by
  have hder : HasDerivAt (fun z ↦ (-(aa * AA ^ 2 / 4)) * (z / ss + cos (2 * kk * x) * sinh (2 * kk * z) / sinh (2 * kk * ss))) _ ss :=
    (((hasDerivAt_id' _).div_const ss).fun_add ((((hasDerivAt_id' _).const_mul (2 * kk)).sinh.const_mul (cos (2 * kk * x))).div_const (sinh (2 * kk * ss)))).const_mul (-(aa * AA ^ 2 / 4))
  rw [hder.deriv]
  simp only [Real.sinh_eq, Real.cosh_eq, Real.tanh_eq_sinh_div_cosh]
  field_simp
  ring

end EdgeRippleOfAMatrixSheath
